import Mathlib

/-!
# Damped resonance of a two-sublattice easy-axis antiferromagnet: frequency and linewidth identities

An easy-axis antiferromagnet is modelled as two uniform sublattice spins with exchange field B_E, anisotropy field B_A and no static applied field. Both obey the Landau–Lifshitz–Gilbert equation with gyromagnetic ratio of magnitude γ and equal Gilbert damping al = α, linearised about the antiparallel ground state.

The symbols are wE = γB_E, wA = γB_A, Ks = wE + wA and r = B_A/B_E, so that wA = r·wE. The following results of the model are taken as given. The squared undamped angular frequency is w02 = wA(2wE + wA). The squared peak angular frequency of the driven Néel-vector response is wr2 = w02/(1 + α²). The damping rate is Gs = Γ = α·Ks/(1 + α²). Free motion has complex frequencies ±Ω + iΓ with Ω² = wr2 − Γ². The squared transverse Néel amplitude has full width at half maximum 2Γ in angular frequency.
-/

open Real

namespace DampedResonanceOfATwoSublattice

/-- The squared angular frequency of free oscillation, Ω² = wr2 − Gs², equals (w02 − α²·wE²)/(1 + α²)². -/
theorem free_oscillation_frequency_squared (al wE wA Ks Gs w02 wr2 : ℝ) (hal : 0 < al) (hwE : 0 < wE) (hwA : 0 < wA)
    (eKs : Ks = wE + wA) (eGs : Gs = al * Ks / (1 + al ^ 2))
    (ew02 : w02 = wA * (2 * wE + wA)) (ewr2 : wr2 = w02 / (1 + al ^ 2)) :
    wr2 - Gs ^ 2 = (w02 - al ^ 2 * wE ^ 2) / (1 + al ^ 2) ^ 2 := by
  subst ewr2 ew02 eGs eKs
  field_simp
  ring

/-- With the anisotropy frequency written as r·wE, the linewidth 2Γ = 2α(wE + r·wE)/(1 + α²) equals the exchange term 2α·wE times the factor (1 + r)/(1 + α²). -/
theorem linewidth_factors_into_exchange_term_and_correction (al wE r : ℝ) (hal : 0 < al) (hwE : 0 < wE) (hr : 0 < r) :
    2 * (al * (wE + r * wE) / (1 + al ^ 2)) = 2 * al * wE * (1 + r) / (1 + al ^ 2) := by
  ring

end DampedResonanceOfATwoSublattice
